import Mathlib

/-!
# Mean voltage of a collisionless rf sheath

A planar sheath between a plasma and an electrode carries the rf current density −J₁ sin ωt as displacement current beyond a sharp, oscillating electron edge. Ions of charge e enter with density n₀ at the Bohm speed and move without collisions in the time-averaged field. Positions are labelled by the phase φ at which the edge reaches them, from 0 (plasma) to π (electrode). The ion speed in units of the Bohm speed is taken as given:
w(φ) = 1 + q(φ/2 + φ cos(2φ)/4 − 3 sin(2φ)/8).
Here q = J₁²/(π ε₀ kTₑ n₀ ω²) > 0 is dimensionless, with kTₑ the electron thermal energy. The symbol v stands for eV̄/kTₑ, where V̄ is the mean voltage of the plasma relative to the electrode. Energy conservation equates v with (w(π)² − 1)/2. Both theorems assume v = 3πq/4 + 9π²q²/32.
-/

open Real

namespace MeanVoltageOfACollisionlessRf

/-- The kinetic energy an ion gains up to the electrode in units of kTₑ, (w(π)² − 1)/2, equals the scaled mean voltage v = 3πq/4 + 9π²q²/32. -/
theorem ion_energy_gain_eq_scaled_mean_voltage (q v : ℝ) (hq : 0 < q) (ev : v = 3 * π * q / 4 + 9 * π ^ 2 * q ^ 2 / 32) :
    ((1 + q * (π / 2 + π * cos (2 * π) / 4 - 3 * sin (2 * π) / 8)) ^ 2 - 1) / 2 = v := by
  subst ev
  simp
  ring

/-- Replacing q by 4q, which corresponds to doubling J₁ at fixed n₀, Tₑ and ω, multiplies the scaled mean voltage v by 8(1 + 3πq/2)/(2 + 3πq/4). -/
theorem mean_voltage_ratio_for_doubled_current (q v : ℝ) (hq : 0 < q) (ev : v = 3 * π * q / 4 + 9 * π ^ 2 * q ^ 2 / 32) :
    (3 * π * (4 * q) / 4 + 9 * π ^ 2 * (4 * q) ^ 2 / 32) / v = 8 * (1 + 3 * π * q / 2) / (2 + 3 * π * q / 4) := by
  subst ev
  field_simp
  ring

end MeanVoltageOfACollisionlessRf
